import Mathlib

/-!
# Pairing of oxygen vacancies with aluminium in TiO₂

In Al-doped rutile TiO₂, an oxygen vacancy and an aluminium atom on a neighbouring cation site can bind into a pair. The defects are dilute, unpaired defects do not interact, larger clusters are excluded, and the total densities are fixed.

For n identical defects on M available configurations, the configurational free energy is k_B·T·n·(log(n/M) − 1), with k_B the Boltzmann constant and T the temperature.

The total densities of vacancies and aluminium, pairs included, are v and x, and p is the density of pairs. Equilibrium requires (v − p)(x − p) = k·p. Here k = (N_s/z)·exp(−E_b/(k_B·T)), where N_s is the density of cation sites, z the number of cation neighbours of an oxygen site, and E_b the energy released on pairing.
-/

open Real

namespace PairingOfOxygenVacanciesWithAluminium

/-- The derivative of the configurational free energy, in units of k_B·T, with respect to the number n of defects is log(n/M). This is the configurational part of the chemical potential in the same units. -/
theorem deriv_configurational_free_energy (n M : ℝ) (hn : 0 < n) (hM : 0 < M) :
    deriv (fun n ↦ n * (log (n / M) - 1)) n = log (n / M) := by
  have hder : HasDerivAt (fun n ↦ n * (log (n / M) - 1)) _ n :=
    (hasDerivAt_id' _).fun_mul ((((hasDerivAt_id' _).div_const M).log (by positivity)).sub_const 1)
  rw [hder.deriv]
  field_simp
  ring

/-- The slope of the free energy per unit volume against the pair density p, in units of k_B·T, is log(k·p/((v − p)(x − p))). Its derivative with respect to p is the sum of the reciprocals of the densities of pairs, unpaired vacancies and unpaired aluminium. -/
theorem deriv_free_energy_slope_eq_sum_inv_densities (v x k p : ℝ) (hv : 0 < v) (hx : 0 < x) (hk : 0 < k) (hp : 0 < p)
    (hne : (v - p) * (x - p) ≠ 0) (hne1 : v - p ≠ 0) (hne2 : x - p ≠ 0) :
    deriv (fun p ↦ log (k * p / ((v - p) * (x - p)))) p = 1 / p + 1 / (v - p) + 1 / (x - p) := by
  have hder : HasDerivAt (fun p ↦ log (k * p / ((v - p) * (x - p)))) _ p :=
    (((hasDerivAt_id' _).const_mul k).fun_div (((hasDerivAt_id' _).const_sub v).fun_mul ((hasDerivAt_id' _).const_sub x)) hne).log (by positivity)
  rw [hder.deriv]
  field_simp
  ring

/-- The discriminant of the equilibrium quadratic p² − (v + x + k)·p + v·x = 0 for the pair density equals (v − x)² + 2k(v + x) + k². -/
theorem pair_density_discriminant_eq (v x k : ℝ) (hv : 0 < v) (hx : 0 < x) (hk : 0 < k) :
    (v + x + k) ^ 2 - 4 * v * x = (v - x) ^ 2 + 2 * k * (v + x) + k ^ 2 := by
  ring

/-- Solved for the mass-action constant, the equilibrium condition gives (v − p)(x − p)/p. The derivative of this expression with respect to the pair density p, at fixed totals v and x, is 1 − v·x/p². -/
theorem deriv_mass_action_constant_wrt_pair_density (v x p : ℝ) (hv : 0 < v) (hx : 0 < x) (hp : 0 < p) :
    deriv (fun p ↦ (v - p) * (x - p) / p) p = 1 - v * x / p ^ 2 := by
  have hder : HasDerivAt (fun p ↦ (v - p) * (x - p) / p) _ p :=
    (((hasDerivAt_id' _).const_sub v).fun_mul ((hasDerivAt_id' _).const_sub x)).fun_div (hasDerivAt_id' _) (by positivity)
  rw [hder.deriv]
  field_simp
  ring

end PairingOfOxygenVacanciesWithAluminium
